import Mathlib

/-!
# Cavity-field theory of Cu–Pd ordering: square layer and fcc lattice

Cu and Pd atoms share the sites of a rigid lattice, with Pd fraction c and nearest-neighbour ordering energy V₁ (PdPd plus CuCu minus twice CuPd pair energy). Correlations are treated in mean-field linear response with Onsager's reaction field Λ removed.

For a square layer, w = 4c(1−c)|V₁|/(k_BT) is the dimensionless coupling at temperature T. The quantity μ = 1 − c(1−c)Λ/(k_BT) has the truncated high-temperature form 1 + w²/4 and the leading low-temperature form w; both are taken as premises.

For the fcc lattice, the Fourier-transformed interaction is 4V₁S, with S = cos φ_x cos φ_y + cos φ_y cos φ_z + cos φ_z cos φ_x and φ_i = k_i a₀/2, where k_i is a wavevector component and a₀ the cubic cell edge. Here z is φ_z, while φ_x = 0 and φ_y = π.
-/

open Real

namespace CavityFieldTheoryOfCuPd

/-- For the square layer, the high-temperature form of μ minus its low-temperature form equals the square (w/2 − 1)², for any positive coupling w. -/
theorem high_sub_low_temperature_form_eq_sq (w : ℝ) (hw : 0 < w) :
    1 + w ^ 2 / 4 - w = (w / 2 - 1) ^ 2 := by
  ring

/-- On the line φ_x = 0, φ_y = π in the fcc lattice, the sum S equals −1 for every positive φ_z. -/
theorem fcc_interaction_sum_eq_neg_one_on_line (z : ℝ) (hz : 0 < z) :
    cos 0 * cos π + cos π * cos z + cos z * cos 0 = -1 := by
  norm_num

end CavityFieldTheoryOfCuPd
